import Mathlib

/-!
# Thickness mode of a piezoelectric plate: stress, coupling factor and permittivity

A homogeneous, linear, lossless piezoelectric plate without space charge fills 0 < z < ds and is poled along z. It vibrates harmonically in its thickness mode, with zero lateral strain, stress-free faces and a quasistatic field E. The electric displacement Ds is uniform.

With thickness strain Ss, the stress is T = b33·Ss − g33·E, and Ds = g33·Ss + es·E. Here b33 is the stiffness c₃₃ at constant field, g33 the piezoelectric stress constant e₃₃, and es the clamped permittivity. Further, hs is the piezoelectric constant h = g33/es, cs the stiffness at constant electric displacement cᴰ = b33 + g33²/es, and qs the wavenumber (angular frequency over sound speed).

The driven mechanical displacement is u(z) = hs·Ds·sin(qs·(z − ds/2))/(cs·qs·cos(qs·ds/2)), with cos(qs·ds/2) ≠ 0. The permittivity at zero lateral strain and T = 0 is εᴸ = es + g33²/b33. The theorems take every variable positive.
-/

open Real

namespace ThicknessModeOfAPiezoelectricPlate

/-- Substituting the field E = (Ds − g33·Ss)/es into the stress b33·Ss − g33·E gives cᴰ·Ss − h·Ds, with cᴰ = b33 + g33²/es and h = g33/es. -/
theorem stress_in_terms_of_strain_and_electric_displacement (Ds es b33 g33 Ss : ℝ) (hDs : 0 < Ds) (hes : 0 < es) (hb33 : 0 < b33) (hg33 : 0 < g33)
    (hSs : 0 < Ss) :
    b33 * Ss - g33 * (Ds - g33 * Ss) / es = (b33 + g33 ^ 2 / es) * Ss - g33 / es * Ds := by
  ring

/-- The driven displacement satisfies cs·u′(ds) = hs·Ds, the condition of zero stress at the face z = ds. -/
theorem driven_displacement_leaves_upper_face_stress_free (ds qs hs Ds cs : ℝ) (hds : 0 < ds) (hqs : 0 < qs) (hhs : 0 < hs) (hDs : 0 < Ds)
    (hcs : 0 < cs) (hne : cs * qs * cos (qs * ds / 2) ≠ 0) :
    cs * deriv (fun z ↦ hs * Ds * sin (qs * (z - ds / 2)) / (cs * qs * cos (qs * ds / 2))) ds = hs * Ds := by
  have hder : HasDerivAt (fun z ↦ hs * Ds * sin (qs * (z - ds / 2)) / (cs * qs * cos (qs * ds / 2))) _ ds :=
    ((((hasDerivAt_id' _).sub_const (ds / 2)).const_mul qs).sin.const_mul (hs * Ds)).div_const (cs * qs * cos (qs * ds / 2))
  rw [hder.deriv]
  grind

/-- With the laterally held permittivity εᴸ put in place of the clamped one, the expression for the squared coupling, h²·εᴸ/cᴰ, equals g33²/(b33·es). -/
theorem squared_coupling_with_laterally_held_permittivity (es b33 g33 : ℝ) (hes : 0 < es) (hb33 : 0 < b33) (hg33 : 0 < g33) :
    (g33 / es) ^ 2 * (es + g33 ^ 2 / b33) / (b33 + g33 ^ 2 / es) = g33 ^ 2 / (b33 * es) := by
  field_simp

/-- For the driven displacement, the stress cs·u′(z) − hs·Ds at a position z > 0 equals hs·Ds·(cos(qs·(z − ds/2))/cos(qs·ds/2) − 1). -/
theorem stress_profile_of_driven_displacement (z ds qs hs Ds cs : ℝ) (hz : 0 < z) (hds : 0 < ds) (hqs : 0 < qs) (hhs : 0 < hs)
    (hDs : 0 < Ds) (hcs : 0 < cs) (hne : cs * qs * cos (qs * ds / 2) ≠ 0)
    (hne1 : cos (qs * ds / 2) ≠ 0) :
    cs * deriv (fun z ↦ hs * Ds * sin (qs * (z - ds / 2)) / (cs * qs * cos (qs * ds / 2))) z - hs * Ds = hs * Ds * (cos (qs * (z - ds / 2)) / cos (qs * ds / 2) - 1) := by
  have hder : HasDerivAt (fun z ↦ hs * Ds * sin (qs * (z - ds / 2)) / (cs * qs * cos (qs * ds / 2))) _ z :=
    ((((hasDerivAt_id' _).sub_const (ds / 2)).const_mul qs).sin.const_mul (hs * Ds)).div_const (cs * qs * cos (qs * ds / 2))
  rw [hder.deriv]
  field_simp

/-- The squared thickness coupling factor kₜ² = h²·es/cᴰ, formed with the clamped permittivity, equals g33²/(b33·es + g33²). -/
theorem squared_thickness_coupling_in_material_constants (es b33 g33 : ℝ) (hes : 0 < es) (hb33 : 0 < b33) (hg33 : 0 < g33) :
    (g33 / es) ^ 2 * es / (b33 + g33 ^ 2 / es) = g33 ^ 2 / (b33 * es + g33 ^ 2) := by
  field_simp

/-- The clamped permittivity divided by 1 − kₜ², where kₜ² = g33²/(b33·es + g33²), equals the laterally held permittivity εᴸ = es + g33²/b33. -/
theorem laterally_held_permittivity_from_clamped_and_coupling (es b33 g33 : ℝ) (hes : 0 < es) (hb33 : 0 < b33) (hg33 : 0 < g33)
    (hne : 1 - g33 ^ 2 / (b33 * es + g33 ^ 2) ≠ 0) :
    es / (1 - g33 ^ 2 / (b33 * es + g33 ^ 2)) = es + g33 ^ 2 / b33 := by
  field_simp
  ring

end ThicknessModeOfAPiezoelectricPlate
